import Mathlib

/-!
# Melting-line modulus, Simon–Glatzel exponent and linear melting law

A monatomic crystal with a classical Debye spectrum melts when the rms atomic displacement reaches a fixed fraction of the nearest-neighbour distance (Lindemann criterion).

Along the melting line, p is the pressure, Ks the isothermal bulk modulus, al the volumetric expansivity and s the slope dT_m/dp of the melting temperature T_m. Ks, al and s are held constant, so the volume relative to that at p = 0 is exp(−p/Ks + al·s·p).

The Grüneisen parameter is g = −d ln ω_D/d ln V, with ω_D the Debye cutoff and V the volume per atom. In the Simon–Glatzel law T_m = T₀(1 + P/a)^(1/c), the Slater closure sets the pressure derivative of the melting-line modulus to 2g + 1/3.

The compression is x = (V₀ − V)/V₀, and Cc is the coefficient in the linear law T_m = T₀(1 + Cc·x). The subscript 0 marks zero pressure.
-/

open Real

namespace MeltingLineModulusSimonGlatzelExponent

/-- For the volume exp(−p/Ks + al·s·p) along the melting line, −d ln V/dp equals 1/Ks − al·s. This is the reciprocal of the bulk modulus along that line. -/
theorem inv_melting_line_modulus_eq (Ks p al s : ℝ) (hKs : 0 < Ks) (hp : 0 < p) (hal : 0 < al) (hs : 0 < s) :
    -deriv (fun p ↦ log (exp ((-p) / Ks + al * s * p))) p = 1 / Ks - al * s := by
  have hder : HasDerivAt (fun p ↦ log (exp ((-p) / Ks + al * s * p))) _ p :=
    (((hasDerivAt_id' _).fun_neg.div_const Ks).fun_add ((hasDerivAt_id' _).const_mul (al * s))).exp.log (by positivity)
  rw [hder.deriv]
  field_simp
  ring

/-- Under the Slater closure, the Simon–Glatzel parameter c = (2g + 1/3)/(2g − 2/3) can be written as (6g + 1)/(6g − 2). -/
theorem simon_glatzel_c_slater_forms_eq (g : ℝ) (hg : 0 < g) (hne : 2 * g - 2 / 3 ≠ 0) (hne1 : 6 * g - 2 ≠ 0) :
    (2 * g + 1 / 3) / (2 * g - 2 / 3) = (6 * g + 1) / (6 * g - 2) := by
  grind

/-- The linear law T_m = T₀(1 + Cc·x) satisfies the Lindemann slope equation (1 − x) d ln T_m/dx = 2(γ − 1/3) when the Grüneisen parameter varies as γ(x) = 1/3 + (Cc/2)(1 − x)/(1 + Cc·x). -/
theorem linear_melting_law_satisfies_lindemann_slope (Cc x : ℝ) (hCc : 0 < Cc) (hx : 0 < x) :
    (1 - x) * deriv (fun x ↦ log (1 + Cc * x)) x = 2 * (1 / 3 + Cc / 2 * (1 - x) / (1 + Cc * x) - 1 / 3) := by
  have hder : HasDerivAt (fun x ↦ log (1 + Cc * x)) _ x :=
    (((hasDerivAt_id' _).const_mul Cc).const_add 1).log (by positivity)
  rw [hder.deriv]
  ring

end MeltingLineModulusSimonGlatzelExponent
